import Mathlib

/-!
# Effective-mass difference due to gap bowing in Hg₁₋ₓCdₓTe

In a k·p model of the zinc-blende alloy Hg₁₋ₓCdₓTe, the s-like Γ6 conduction band couples to the p-like Γ8 and Γ7 valence bands. Two alloys of the same composition x are compared: one whose gap is bowed in x, and a reference whose gap is linear in x.

Es is the bowed gap and Ls the reference gap, each the Γ6 edge energy minus the Γ8 edge energy, and both positive. Ds is the spin-orbit splitting, Γ8 minus Γ7. Qs = 2m₀P²/ħ² is the energy form of the s–p momentum coupling P, with m₀ the free-electron mass. Gs is the free-electron term of the conduction band, including remote bands. Ds, Qs and Gs are the same in both alloys.

The energies fs (at gap Es) and fls (at gap Ls) set the band-edge electron mass m* through m₀/m* = Gs + Qs/fs and Gs + Qs/fls.
-/

open Real

namespace EffectiveMassDifferenceDueToGap

/-- The energy fs equals the gap Es plus one third of the spin-orbit splitting Ds, minus the correction 2Ds²/(9(Es + 2Ds/3)). -/
theorem mass_energy_eq_gap_plus_third_splitting_sub_correction (Es Ds fs : ℝ) (hEs : 0 < Es) (hDs : 0 < Ds)
    (efs : fs = Es * (Es + Ds) / (Es + 2 * Ds / 3)) :
    fs = Es + Ds / 3 - 2 * Ds ^ 2 / (9 * (Es + 2 * Ds / 3)) := by
  subst efs
  field_simp
  ring

/-- The difference fls − fs equals the gap difference Ls − Es times the factor 1 + 2Ds²/(9(Ls + 2Ds/3)(Es + 2Ds/3)). -/
theorem mass_energy_difference_eq_gap_difference_mul_factor (Es Ds Ls fls fs : ℝ) (hEs : 0 < Es) (hDs : 0 < Ds) (hLs : 0 < Ls)
    (efls : fls = Ls * (Ls + Ds) / (Ls + 2 * Ds / 3))
    (efs : fs = Es * (Es + Ds) / (Es + 2 * Ds / 3)) :
    fls - fs = (Ls - Es) * (1 + 2 * Ds ^ 2 / (9 * (Ls + 2 * Ds / 3) * (Es + 2 * Ds / 3))) := by
  subst efs efls
  field_simp
  ring

/-- For positive Gs, the value of m*/m₀ in the reference alloy minus that in the alloy with the bowed gap equals Qs(fls − fs)/((Qs + Gs·fls)(Qs + Gs·fs)). -/
theorem effective_mass_difference_eq_of_mass_energies (Es Ds Gs Qs Ls fls fs : ℝ) (hEs : 0 < Es) (hDs : 0 < Ds) (hGs : 0 < Gs) (hQs : 0 < Qs)
    (hLs : 0 < Ls) (efls : fls = Ls * (Ls + Ds) / (Ls + 2 * Ds / 3))
    (efs : fs = Es * (Es + Ds) / (Es + 2 * Ds / 3)) :
    1 / (Gs + Qs / fls) - 1 / (Gs + Qs / fs) = Qs * (fls - fs) / ((Qs + Gs * fls) * (Qs + Gs * fs)) := by
  subst efs efls
  field_simp
  ring

end EffectiveMassDifferenceDueToGap
